import Mathlib

/-!
# Counter-current rinsing of wafers: start-up and discrete loads

Wafer loads, one per interval τ, carry liquid volume v from a bath of constant concentration C₀ through well-mixed rinse tanks of volume V. Clean water flows oppositely at rate Q; solute is conserved. The rinse ratio is R = Qτ/v.

For continuous drag-out, th = vt/(Vτ) is dimensionless time, xone is a single, initially clean tank's concentration divided by C₀, and l1, l2 are the two-tank cascade's slow and fast decay rates in th.

For discrete loads dipped instantaneously in tank 1, then tank 2, x and cin are these tanks' respective concentrations just after a load, and s counts tank volumes of water supplied since. Over a full interval, s = Qτ/V, dl = v/V = s/R and gs = (1 − exp(−s))/s. The dilution ratio K_d is C₀ over the concentration leaving on the wafers in the periodic state.
-/

open Real

namespace CounterCurrentRinsingOfWafersStart

/-- The start-up curve of a single tank, xone = (1 − exp(−(1 + R)·th))/(1 + R), satisfies the solute balance d(xone)/d(th) = 1 − (1 + R)·xone. -/
theorem single_tank_startup_satisfies_solute_balance (R th xone : ℝ) (hR : 0 < R) (hth : 0 < th)
    (exone : xone = (1 - exp ((-(1 + R)) * th)) / (1 + R)) :
    deriv (fun th ↦ (1 - exp ((-(1 + R)) * th)) / (1 + R)) th = 1 - (1 + R) * xone := by
  subst exone
  have hder : HasDerivAt (fun th ↦ (1 - exp ((-(1 + R)) * th)) / (1 + R)) _ th :=
    (((hasDerivAt_id' _).const_mul (-(1 + R))).exp.const_sub 1).div_const (1 + R)
  rw [hder.deriv]
  field_simp
  ring

/-- The slow decay rate of the two-tank cascade, l1 = 1 + R − √R, equals (√R − 1/2)² + 3/4. -/
theorem slow_decay_rate_eq_square_add_three_quarters (R l1 : ℝ) (hR : 0 < R) (el1 : l1 = 1 + R - √R) :
    l1 = (√R - 1 / 2) ^ 2 + 3 / 4 := by
  subst el1
  grind

/-- The product of the decay rates 1 + R − √R and 1 + R + √R is 1 + R + R², the steady dilution ratio of two tanks with continuous drag-out. -/
theorem product_of_decay_rates_eq_steady_dilution_ratio (R l1 l2 : ℝ) (hR : 0 < R) (el1 : l1 = 1 + R - √R) (el2 : l2 = 1 + R + √R) :
    l1 * l2 = 1 + R + R ^ 2 := by
  subst el2 el1
  grind

/-- Between loads, the tank 1 concentration C₁ = (x + s·cin)·exp(−s) satisfies the balance dC₁/ds = C₂ − C₁, where C₂ = cin·exp(−s) is the concentration of the overflow from tank 2. -/
theorem first_tank_between_loads_satisfies_solute_balance (x s cin : ℝ) (hx : 0 < x) (hs : 0 < s) (hcin : 0 < cin) :
    deriv (fun s ↦ (x + s * cin) * exp (-s)) s = cin * exp (-s) - (x + s * cin) * exp (-s) := by
  have hder : HasDerivAt (fun s ↦ (x + s * cin) * exp (-s)) _ s :=
    (((hasDerivAt_id' _).mul_const cin).const_add x).fun_mul (hasDerivAt_id' _).fun_neg.exp
  rw [hder.deriv]
  ring

/-- With s/R in place of dl, the expression K_d = (1 + (1 − exp(−s))/dl)² − s·exp(−s)/dl for discrete loads in two tanks equals (1 + R·gs)² − R·exp(−s). -/
theorem discrete_dilution_ratio_in_terms_of_rinse_ratio (R s gs : ℝ) (hR : 0 < R) (hs : 0 < s) (egs : gs = (1 - exp (-s)) / s) :
    (1 + (1 - exp (-s)) / (s / R)) ^ 2 - s * exp (-s) / (s / R) = (1 + R * gs) ^ 2 - R * exp (-s) := by
  subst egs
  field_simp

/-- With s/R in place of dl, the expression for K_d expands to 1 + R·(2·gs − exp(−s)) + R²·gs². -/
theorem discrete_dilution_ratio_expanded_in_rinse_ratio (R s gs : ℝ) (hR : 0 < R) (hs : 0 < s) (egs : gs = (1 - exp (-s)) / s) :
    (1 + (1 - exp (-s)) / (s / R)) ^ 2 - s * exp (-s) / (s / R) = 1 + R * (2 * gs - exp (-s)) + R ^ 2 * gs ^ 2 := by
  subst egs
  field_simp
  ring

/-- At fixed volume ratio dl, the derivative of the expression for K_d with respect to the water supplied per load, s, is (exp(−s)/dl)·(1 + s + 2·(1 − exp(−s))/dl). -/
theorem deriv_discrete_dilution_ratio_wrt_water_per_load (dl s : ℝ) (hdl : 0 < dl) (hs : 0 < s) :
    deriv (fun s ↦ (1 + (1 - exp (-s)) / dl) ^ 2 - s * exp (-s) / dl) s = exp (-s) / dl * (1 + s + 2 * (1 - exp (-s)) / dl) := by
  have hder : HasDerivAt (fun s ↦ (1 + (1 - exp (-s)) / dl) ^ 2 - s * exp (-s) / dl) _ s :=
    (((((hasDerivAt_id' _).fun_neg.exp.const_sub 1).div_const dl).const_add 1).fun_pow 2).fun_sub (((hasDerivAt_id' _).fun_mul (hasDerivAt_id' _).fun_neg.exp).div_const dl)
  rw [hder.deriv]
  ring

end CounterCurrentRinsingOfWafersStart
